import Mathlib

/-!
# Stefan flow and radial uniformity between wafers in low-pressure CVD

Precursor A diffuses into the thin gap between two wafers. Both faces consume it at rate kk·cc·x per area, releasing n gaseous product molecules per molecule. The binary ideal gas is steady, isothermal, isobaric, axisymmetric and uniform across the gap. Here cc is the total molar concentration, DD the diffusion coefficient, kk the surface rate constant, dd the gap width, RR the wafer radius, r the radial coordinate, Nfl the outward molar flux of A, and xp = dx/dr. x is the mole fraction of A (local, or its edge value xₑ), but in the last theorem the fraction of a pure precursor feed consumed upstream in plug flow. s = (n−1)xₑ is the Stefan parameter, ep is ε = kk·RR²/(2·DD·dd), and v is the local mole fraction divided by xₑ. For small ε, the fractional edge-to-centre rate difference is U ≈ (1+s)ε[1−(3+5s)ε/4].
-/

open Real

namespace StefanFlowAndRadialUniformityBetween

/-- The precursor flux Nfl = −cc·DD·xp/(1+(n−1)x) satisfies the binary diffusion law when the product flux is −n·Nfl. -/
theorem stefan_flux_satisfies_binary_diffusion_law (x n cc DD xp Nfl : ℝ) (hx : 0 < x) (hn : 0 < n) (hcc : 0 < cc) (hDD : 0 < DD)
    (hxp : 0 < xp) (hne : 1 + (n - 1) * x ≠ 0)
    (eNfl : Nfl = (-cc) * DD * xp / (1 + (n - 1) * x)) :
    Nfl = (-cc) * DD * xp + x * (Nfl - n * Nfl) := by
  subst eNfl
  field_simp
  ring

/-- The cross-gap scale kk·dd/(2·DD) equals ε times the square of the aspect ratio dd/RR. -/
theorem cross_gap_scale_eq_epsilon_mul_aspect_ratio_sq (DD kk dd RR : ℝ) (hDD : 0 < DD) (hkk : 0 < kk) (hdd : 0 < dd) (hRR : 0 < RR) :
    kk * dd / (2 * DD) = kk * RR ^ 2 / (2 * DD * dd) * (dd / RR) ^ 2 := by
  field_simp

/-- The quotient of the weak-depletion factor 1 − (3+5s)ε/4 in U and its dilute form 1 − 3ε/4 has derivative −5s/4 with respect to ε at ε = 0, for s > 0. -/
theorem uniformity_ratio_factor_slope_at_zero (s : ℝ) (hs : 0 < s) :
    deriv (fun ep ↦ (1 - (3 + 5 * s) * ep / 4) / (1 - 3 * ep / 4)) 0 = (-5) * s / 4 := by
  have hder : HasDerivAt (fun ep ↦ (1 - (3 + 5 * s) * ep / 4) / (1 - 3 * ep / 4)) _ 0 :=
    ((((hasDerivAt_id' _).const_mul (3 + 5 * s)).div_const 4).const_sub 1).fun_div ((((hasDerivAt_id' _).const_mul 3).div_const 4).const_sub 1) (by positivity)
  rw [hder.deriv]
  ring

/-- With the mole fraction x held constant, the radial flux −kk·cc·x·r/dd has cylindrical divergence −2·kk·cc·x/dd, as the balance on a ring with two reacting faces requires. -/
theorem leading_order_flux_satisfies_ring_balance (r x cc kk dd : ℝ) (hr : 0 < r) (hx : 0 < x) (hcc : 0 < cc) (hkk : 0 < kk) (hdd : 0 < dd) :
    deriv (fun r ↦ r * ((-kk) * cc * x * r / dd)) r / r = (-2) * kk * cc * x / dd := by
  have hder : HasDerivAt (fun r ↦ r * ((-kk) * cc * x * r / dd)) _ r :=
    (hasDerivAt_id' _).fun_mul (((hasDerivAt_id' _).const_mul ((-kk) * cc * x)).div_const dd)
  rw [hder.deriv]
  field_simp
  ring

/-- With x the edge mole fraction, the molar-average velocity (1−n)·Nfl/cc formed from the leading-order edge flux Nfl = −kk·cc·x·RR/dd has Péclet number (velocity times RR/DD) equal to 2(n−1)x·ε, that is, 2sε. -/
theorem edge_peclet_number_eq_two_s_epsilon (x n cc DD kk dd RR : ℝ) (hx : 0 < x) (hn : 0 < n) (hcc : 0 < cc) (hDD : 0 < DD)
    (hkk : 0 < kk) (hdd : 0 < dd) (hRR : 0 < RR) :
    (1 - n) * ((-kk) * cc * x * RR / dd) / cc * RR / DD = 2 * (n - 1) * x * kk * RR ^ 2 / (2 * DD * dd) := by
  field_simp
  ring

/-- For positive s and v, the derivative of (s·v − ln(1+s·v))/s² with respect to v, multiplied by 1+s·v, equals v. This function is thus an antiderivative of v/(1+s·v), the integrand in the first integral of the edge layer at strong depletion. -/
theorem edge_layer_integrand_antiderivative (v s : ℝ) (hv : 0 < v) (hs : 0 < s) :
    (1 + s * v) * deriv (fun v ↦ (s * v - log (1 + s * v)) / s ^ 2) v = v := by
  have hder : HasDerivAt (fun v ↦ (s * v - log (1 + s * v)) / s ^ 2) _ v :=
    (((hasDerivAt_id' _).const_mul s).fun_sub ((((hasDerivAt_id' _).const_mul s).const_add 1).log (by positivity))).div_const (s ^ 2)
  rw [hder.deriv]
  field_simp
  ring

/-- At upstream conversion x, with the edge mole fraction taken as xₑ = (1−x)/(1+(n−1)x), the factor 1+s = 1+(n−1)xₑ equals n/(1+(n−1)x). -/
theorem stefan_factor_in_terms_of_upstream_conversion (x n : ℝ) (hx : 0 < x) (hn : 0 < n) (hne : 1 + (n - 1) * x ≠ 0) :
    1 + (n - 1) * (1 - x) / (1 + (n - 1) * x) = n / (1 + (n - 1) * x) := by
  field_simp
  ring

end StefanFlowAndRadialUniformityBetween
